import Mathlib

/-!
# Two-level spins under a resonant drive: saturation and the relaxation time T₁

Identical spins 1/2 exchange energy with a thermal lattice and are driven at resonance. Both couplings follow the golden rule, their rates add, and coherences decay fast. The population difference n (lower level minus upper level) then obeys the rate equation dn/dt = (n₀ − n)/T₁ − 2Pn.

In the theorems, p is the induced transition rate P per spin, constant and equal in both directions; tau is the spin–lattice relaxation time T₁; ne is the equilibrium difference n₀ without drive; tt is the time t; and ni is the initial difference n(0). These are all taken positive. The steady difference under the drive is ns = ne/(1 + 2·p·tau), and sol is n(t) = ns + (ni − ns)·exp(−R·tt), where R = 1/tau + 2·p is the driven relaxation rate. The ratio ns/ne is called r.
-/

open Real

namespace TwoLevelSpinsUnderAResonant

/-- The population difference n(t) = ns + (n(0) − ns)·exp(−Rt), with ns = n₀/(1 + 2PT₁) and R = 1/T₁ + 2P, satisfies dn/dt = (n₀ − n)/T₁ − 2Pn at every time t > 0. -/
theorem exponential_approach_solves_driven_rate_equation (p tt ne tau ni ns sol : ℝ) (hp : 0 < p) (htt : 0 < tt) (hne : 0 < ne) (htau : 0 < tau)
    (hni : 0 < ni) (ens : ns = ne / (1 + 2 * p * tau))
    (esol : sol = ns + (ni - ns) * exp ((-(1 / tau + 2 * p)) * tt)) :
    deriv (fun tt ↦ ne / (1 + 2 * p * tau) + (ni - ne / (1 + 2 * p * tau)) * exp ((-(1 / tau + 2 * p)) * tt)) tt = (ne - sol) / tau - 2 * p * sol := by
  subst esol ens
  have hder : HasDerivAt (fun tt ↦ ne / (1 + 2 * p * tau) + (ni - ne / (1 + 2 * p * tau)) * exp ((-(1 / tau + 2 * p)) * tt)) _ tt :=
    (((hasDerivAt_id' _).const_mul (-(1 / tau + 2 * p))).exp.const_mul (ni - ne / (1 + 2 * p * tau))).const_add (ne / (1 + 2 * p * tau))
  rw [hder.deriv]
  field_simp
  ring

/-- The ratio r of the steady to the equilibrium population difference, multiplied by the driven relaxation rate R, equals the spin–lattice relaxation rate: rR = 1/T₁. -/
theorem steady_ratio_times_driven_rate_eq_lattice_relaxation_rate (p ne tau ns : ℝ) (hp : 0 < p) (hne : 0 < ne) (htau : 0 < tau)
    (ens : ns = ne / (1 + 2 * p * tau)) :
    ns / ne * (1 / tau + 2 * p) = 1 / tau := by
  subst ens
  field_simp

/-- The induced transition rate is P = R(1 − r)/2, where R is the driven relaxation rate and r is the ratio of the steady to the equilibrium population difference. -/
theorem induced_rate_from_driven_rate_and_steady_ratio (p ne tau ns : ℝ) (hp : 0 < p) (hne : 0 < ne) (htau : 0 < tau)
    (ens : ns = ne / (1 + 2 * p * tau)) :
    (1 / tau + 2 * p) * (1 - ns / ne) / 2 = p := by
  subst ens
  field_simp
  ring

end TwoLevelSpinsUnderAResonant
